import Mathlib

/-!
# Heitler–London functions for H₂: the Coulomb term and the triplet in molecular orbitals

Two protons are clamped a distance R apart and carry 1s orbitals a and b of exponent ζ; atomic units are used. The Heitler–London functions are Ψ± = a(1)b(2) ± b(1)a(2), plus for the singlet and minus for the triplet. The numbers a1, b1, a2, b2 are the values of a and b at electrons 1 and 2.

Integrals are taken at unit exponent and separation w = ζR, so 1/w is the proton repulsion. Jp is the repulsion J′ between the densities a² and b². Jw is J = ⟨a|1/r_b|a⟩, with r_b the distance to proton b: the magnitude of the attraction between the density a² and that proton. The closed forms of Jp and Jw are taken as premises. Qc stands for the expression exp(−2w)(1/w + 5/8 − 3w/4 − w²/6).
-/

open Real

namespace HeitlerLondonFunctionsForHThe

/-- For w > 0 and the given closed forms of J′ and J, the Coulomb term 1/w + J′ − 2J equals exp(−2w)(1/w + 5/8 − 3w/4 − w²/6). The terms without an exponential factor cancel. -/
theorem pure_powers_cancel_in_coulomb_term (w Jp Jw Qc : ℝ) (hw : 0 < w)
    (eJp : Jp = 1 / w - exp ((-2) * w) * (1 / w + 11 / 8 + 3 * w / 4 + w ^ 2 / 6))
    (eJw : Jw = 1 / w - exp ((-2) * w) * (1 + 1 / w))
    (eQc : Qc = exp ((-2) * w) * (1 / w + 5 / 8 - 3 * w / 4 - w ^ 2 / 6)) :
    1 / w + Jp - 2 * Jw = Qc := by
  subst eQc eJw eJp
  ring

/-- With the molecular orbitals g = a + b and u = a − b, the antisymmetric product g(1)u(2) − u(1)g(2) equals −2 times the Heitler–London triplet function a(1)b(2) − b(1)a(2). -/
theorem molecular_orbital_triplet_eq_neg_two_mul_heitler_london (a1 b1 a2 b2 : ℝ) :
    (a1 + b1) * (a2 - b2) - (a1 - b1) * (a2 + b2) = (-2) * (a1 * b2 - b1 * a2) := by
  ring

end HeitlerLondonFunctionsForHThe
